import Mathlib

/-!
# Capacitance of a Schottky junction with a deep donor

A Schottky contact lies on an n-type semiconductor of permittivity ep; q is the elementary charge. Shallow donors of uniform density nd are all ionised. Deep donors of uniform density nt are empty, with charge +q each, from the contact to depth g, and occupied and neutral beyond it. Free electrons are absent up to the depletion edge, at depth w or g + l, and the material beyond is neutral. The length l is the distance from the end of the empty deep donors to the depletion edge.

With W for the depth of the edge, the space charge per unit area is Q = q(nd·W + nt·g), and the total band bending is V = q(nd·W² + nt·g²)/(2ep). The capacitance per unit area is dQ/dV, taken as the quotient of the derivatives of Q and V with respect to g at fixed l (slow probe) or w at fixed g (fast probe).
-/

open Real

namespace CapacitanceOfASchottkyJunctionWith

/-- If g varies at fixed l, so that the boundary of the empty deep donors and the depletion edge move together, the capacitance per unit area is ep / (W(1 − nt/(nd + nt) · l/W)), with W = g + l. -/
theorem low_frequency_capacitance_of_deep_donor_junction (q ep nd nt g l : ℝ) (hq : 0 < q) (hep : 0 < ep) (hnd : 0 < nd) (hnt : 0 < nt)
    (hg : 0 < g) (hl : 0 < l)
    (hne : deriv (fun g ↦ q * (nd * (g + l) ^ 2 + nt * g ^ 2) / (2 * ep)) g ≠ 0)
    (hne1 : (g + l) * (1 - nt / (nd + nt) * l / (g + l)) ≠ 0) :
    deriv (fun g ↦ q * (nd * (g + l) + nt * g)) g / deriv (fun g ↦ q * (nd * (g + l) ^ 2 + nt * g ^ 2) / (2 * ep)) g = ep / ((g + l) * (1 - nt / (nd + nt) * l / (g + l))) := by
  have hder1 : HasDerivAt (fun g ↦ q * (nd * (g + l) + nt * g)) _ g :=
    ((((hasDerivAt_id' _).add_const l).const_mul nd).fun_add ((hasDerivAt_id' _).const_mul nt)).const_mul q
  have hder2 : HasDerivAt (fun g ↦ q * (nd * (g + l) ^ 2 + nt * g ^ 2) / (2 * ep)) _ g :=
    ((((((hasDerivAt_id' _).add_const l).fun_pow 2).const_mul nd).fun_add (((hasDerivAt_id' _).fun_pow 2).const_mul nt)).const_mul q).div_const (2 * ep)
  rw [hder1.deriv, hder2.deriv]
  grind

/-- If the depletion edge w moves while the deep donors keep their occupancy (g fixed), the capacitance per unit area is ep / w. -/
theorem high_frequency_capacitance_of_deep_donor_junction (q ep nd nt g w : ℝ) (hq : 0 < q) (hep : 0 < ep) (hnd : 0 < nd) (hnt : 0 < nt)
    (hg : 0 < g) (hw : 0 < w)
    (hne : deriv (fun w ↦ q * (nd * w ^ 2 + nt * g ^ 2) / (2 * ep)) w ≠ 0) :
    deriv (fun w ↦ q * (nd * w + nt * g)) w / deriv (fun w ↦ q * (nd * w ^ 2 + nt * g ^ 2) / (2 * ep)) w = ep / w := by
  have hder1 : HasDerivAt (fun w ↦ q * (nd * w + nt * g)) _ w :=
    (((hasDerivAt_id' _).const_mul nd).add_const (nt * g)).const_mul q
  have hder2 : HasDerivAt (fun w ↦ q * (nd * w ^ 2 + nt * g ^ 2) / (2 * ep)) _ w :=
    (((((hasDerivAt_id' _).fun_pow 2).const_mul nd).add_const (nt * g ^ 2)).const_mul q).div_const (2 * ep)
  rw [hder1.deriv, hder2.deriv]
  field_simp
  ring

end CapacitanceOfASchottkyJunctionWith
